import Mathlib

/-!
# Effective heat of formation and the crossover between two silicides

A closed zone holds y moles of metal and 1−y moles of silicon. A single silicide forms until one element runs out; leftover elements have zero enthalpy. Silicides 1 and 2 have metal fractions y1 < y2 and release heats g1, g2 > 0 per mole of atoms in the compound. For i = 1, 2, Ai = gi/yi is the heat per mole of metal and Bi = gi/(1−yi) per mole of silicon. Silicide i releases min[Ai·y, Bi·(1−y)]; the one releasing most is postulated to form first. When both are vertices of the enthalpy convex hull, their releases cross at Xc = g1·y2/(g1·y2+g2·(1−y1)). Sl is the slope from (y1, g1) to (y2, g2), and rr = g2/g1. For comparison, Lmix is the heat released by a mixture of both silicides using all atoms, for y between y1 and y2.
-/

open Real

namespace EffectiveHeatOfFormationAndThe

/-- The metal supply allows y/y1 moles of atoms to enter silicide 1, and the silicon supply allows (1−y)/(1−y1). These bounds differ by (y−y1)/(y1·(1−y1)). -/
theorem metal_bound_minus_silicon_bound (y y1 : ℝ) (hy : 0 < y) (hy1 : 0 < y1) (hne : 1 - y1 ≠ 0) (hne1 : y1 * (1 - y1) ≠ 0) :
    y / y1 - (1 - y) / (1 - y1) = (y - y1) / (y1 * (1 - y1)) := by
  field_simp
  ring

/-- In the plane of heat against metal fraction, the slope A1 from pure silicon to silicide 1, minus the slope Sl from silicide 1 to silicide 2, equals y2·(A1−A2)/(y2−y1). -/
theorem slope_drop_at_silicon_rich_silicide (y1 y2 g1 g2 A1 A2 Sl : ℝ) (hy1 : 0 < y1) (hy2 : 0 < y2) (hg1 : 0 < g1) (hg2 : 0 < g2)
    (hne : y2 - y1 ≠ 0) (eA1 : A1 = g1 / y1) (eA2 : A2 = g2 / y2)
    (eSl : Sl = (g2 - g1) / (y2 - y1)) :
    A1 - Sl = y2 * (A1 - A2) / (y2 - y1) := by
  subst eSl eA2 eA1
  field_simp
  ring

/-- The slope Sl from silicide 1 to silicide 2, minus the slope −B2 from silicide 2 to pure metal, equals (1−y1)·(B2−B1)/(y2−y1). -/
theorem slope_drop_at_metal_rich_silicide (y1 y2 g1 g2 B1 B2 Sl : ℝ) (hy1 : 0 < y1) (hy2 : 0 < y2) (hg1 : 0 < g1) (hg2 : 0 < g2)
    (hne : 1 - y1 ≠ 0) (hne1 : 1 - y2 ≠ 0) (hne2 : y2 - y1 ≠ 0) (eB1 : B1 = g1 / (1 - y1))
    (eB2 : B2 = g2 / (1 - y2)) (eSl : Sl = (g2 - g1) / (y2 - y1)) :
    Sl + B2 = (1 - y1) * (B2 - B1) / (y2 - y1) := by
  subst eSl eB2 eB1
  field_simp
  ring

/-- The silicon-limited release of silicide 1 minus the metal-limited release of silicide 2, B1·(1−y) − A2·y, has derivative −(A2+B1) with respect to the zone's metal fraction y. -/
theorem slope_of_release_difference (y y1 y2 g1 g2 A2 B1 : ℝ) (hy : 0 < y) (hy1 : 0 < y1) (hy2 : 0 < y2) (hg1 : 0 < g1)
    (hg2 : 0 < g2) (hne : 1 - y1 ≠ 0) (eA2 : A2 = g2 / y2) (eB1 : B1 = g1 / (1 - y1)) :
    deriv (fun y ↦ g1 / (1 - y1) * (1 - y) - g2 / y2 * y) y = -(A2 + B1) := by
  subst eB1 eA2
  have hder : HasDerivAt (fun y ↦ g1 / (1 - y1) * (1 - y) - g2 / y2 * y) _ y :=
    (((hasDerivAt_id' _).const_sub 1).const_mul (g1 / (1 - y1))).fun_sub ((hasDerivAt_id' _).const_mul (g2 / y2))
  rw [hder.deriv]
  ring

/-- At y = y1, the composition of silicide 1, the release difference B1·(1−y) − A2·y equals y1·(A1−A2). -/
theorem release_difference_at_silicon_rich_silicide (y1 y2 g1 g2 A1 A2 : ℝ) (hy1 : 0 < y1) (hy2 : 0 < y2) (hg1 : 0 < g1) (hg2 : 0 < g2)
    (hne : 1 - y1 ≠ 0) (eA1 : A1 = g1 / y1) (eA2 : A2 = g2 / y2) :
    g1 / (1 - y1) * (1 - y1) - g2 / y2 * y1 = y1 * (A1 - A2) := by
  subst eA2 eA1
  field_simp

/-- At y = y2, the composition of silicide 2, the release difference B1·(1−y) − A2·y equals −(1−y2)·(B2−B1). -/
theorem release_difference_at_metal_rich_silicide (y1 y2 g1 g2 B1 B2 : ℝ) (hy1 : 0 < y1) (hy2 : 0 < y2) (hg1 : 0 < g1) (hg2 : 0 < g2)
    (hne : 1 - y1 ≠ 0) (hne1 : 1 - y2 ≠ 0) (eB1 : B1 = g1 / (1 - y1))
    (eB2 : B2 = g2 / (1 - y2)) :
    g1 / (1 - y1) * (1 - y2) - g2 / y2 * y2 = (-(1 - y2)) * (B2 - B1) := by
  subst eB2 eB1
  field_simp
  ring

/-- The composition B1/(A2+B1), written with the heats per mole of atoms, is Xc = g1·y2/(g1·y2+g2·(1−y1)). -/
theorem crossover_formula_in_heats_per_mole_of_atoms (y1 y2 g1 g2 A2 B1 Xc : ℝ) (hy1 : 0 < y1) (hy2 : 0 < y2) (hg1 : 0 < g1) (hg2 : 0 < g2)
    (hne : 1 - y1 ≠ 0) (hne1 : g1 * y2 + g2 * (1 - y1) ≠ 0) (hne2 : A2 + B1 ≠ 0)
    (eA2 : A2 = g2 / y2) (eB1 : B1 = g1 / (1 - y1))
    (eXc : Xc = g1 * y2 / (g1 * y2 + g2 * (1 - y1))) :
    B1 / (A2 + B1) = Xc := by
  subst eXc eB1 eA2
  field_simp
  ring

/-- The heat released by the two-silicide mixture minus the silicon-limited release B1·(1−y) of silicide 1 equals (1−y2)·(B2−B1)·(y−y1)/(y2−y1). -/
theorem mixture_release_minus_silicon_limited_release (y y1 y2 g1 g2 B1 B2 Lmix : ℝ) (hy : 0 < y) (hy1 : 0 < y1) (hy2 : 0 < y2) (hg1 : 0 < g1)
    (hg2 : 0 < g2) (hne : 1 - y1 ≠ 0) (hne1 : 1 - y2 ≠ 0) (hne2 : y2 - y1 ≠ 0)
    (eB1 : B1 = g1 / (1 - y1)) (eB2 : B2 = g2 / (1 - y2))
    (eLmix : Lmix = (g1 * (y2 - y) + g2 * (y - y1)) / (y2 - y1)) :
    Lmix - B1 * (1 - y) = (1 - y2) * (B2 - B1) * (y - y1) / (y2 - y1) := by
  subst eLmix eB2 eB1
  field_simp
  ring

/-- For PdSi (y1 = 1/2) and Pd₂Si (y2 = 2/3), with g2 = rr·g1, the expression for Xc reduces to 4/(4+3·rr). -/
theorem crossover_formula_for_pdsi_and_pd2si (g1 rr : ℝ) (hg1 : 0 < g1) (hrr : 0 < rr)
    (hne : g1 * (2 / 3) + rr * g1 * (1 - 1 / 2) ≠ 0) :
    g1 * (2 / 3) / (g1 * (2 / 3) + rr * g1 * (1 - 1 / 2)) = 4 / (4 + 3 * rr) := by
  field_simp
  ring

end EffectiveHeatOfFormationAndThe
